import Mathlib

/-!
# Plasma etching into a digital GaAs/AlAs grade

A plasma etches down through a stack of thin GaAs and AlAs layers. The front is flat and parallel to the layers, and each material etches at a constant rate, with no delay at the interfaces: r for GaAs and a for AlAs. In one period of the stack, x is the thickness fraction of AlAs.

For the penetration depth, the stack is replaced by a smooth grade whose AlAs fraction rises linearly with depth from zero at the top, and AlAs is taken to etch more slowly than GaAs. The local etch rate at depth z is then r/(1 + q·z), where q = (r/a − 1)·g and g is the increase of the AlAs fraction per unit depth. The time t is counted from the arrival of the front at the top of the grade, and zs is the depth reached at time t.
-/

open Real

namespace PlasmaEtchingIntoADigitalGaas

/-- The mean etch rate of a period, obtained by adding the etch times of its GaAs and AlAs layers, equals r/(1 + b·x) with b = r/a − 1. -/
theorem mean_etch_rate_of_layer_period (r a x : ℝ) (hr : 0 < r) (ha : 0 < a) (hx : 0 < x) (hne : (1 - x) / r + x / a ≠ 0)
    (hne1 : 1 + (r / a - 1) * x ≠ 0) :
    1 / ((1 - x) / r + x / a) = r / (1 + (r / a - 1) * x) := by
  field_simp
  ring

/-- The ratio of the thickness-weighted mean of the two etch rates to the actual mean rate of the period differs from one by x(1 − x)(r − a)²/(r·a). -/
theorem relative_excess_of_thickness_weighted_rate (r a x : ℝ) (hr : 0 < r) (ha : 0 < a) (hx : 0 < x) :
    ((1 - x) * r + x * a) * ((1 - x) / r + x / a) - 1 = x * (1 - x) * (r - a) ^ 2 / (r * a) := by
  field_simp
  ring

/-- For the depth (√(1 + 2qrt) − 1)/q, the time derivative at any t > 0 equals the local etch rate r/(1 + q·zs) at the depth reached. -/
theorem etch_depth_satisfies_rate_equation (r q t zs : ℝ) (hr : 0 < r) (hq : 0 < q) (ht : 0 < t) (hne : 1 + q * zs ≠ 0)
    (ezs : zs = (√(1 + 2 * q * r * t) - 1) / q) :
    deriv (fun t ↦ (√(1 + 2 * q * r * t) - 1) / q) t = r / (1 + q * zs) := by
  subst ezs
  have hder : HasDerivAt (fun t ↦ (√(1 + 2 * q * r * t) - 1) / q) _ t :=
    (((((hasDerivAt_id' _).const_mul (2 * q * r)).const_add 1).sqrt (by positivity)).sub_const 1).div_const q
  rw [hder.deriv]
  grind

/-- The depth formula gives zero at t = 0, when the front is at the top of the grade. -/
theorem etch_depth_zero_at_start (r q : ℝ) (hr : 0 < r) (hq : 0 < q) :
    (√(1 + 2 * q * r * 0) - 1) / q = 0 := by
  norm_num

/-- At the time 3/(2qr), the depth formula gives the length 1/q. -/
theorem etch_depth_at_three_over_two_q_r (r q : ℝ) (hr : 0 < r) (hq : 0 < q) :
    (√(1 + 2 * q * r * (3 / (2 * q * r))) - 1) / q = 1 / q := by
  field_simp
  ring

end PlasmaEtchingIntoADigitalGaas
